import Mathlib

/-!
# Bands of p orbitals on a face-centred cubic anion lattice

Anions on a face-centred cubic lattice with cubic lattice constant a each carry three orthonormal p orbitals. Orbitals on different anions are orthogonal, and hopping connects nearest anions only and is axially symmetric about the bond. Energies are measured from the on-site energy.

Vs > 0 is the hopping matrix element between two p orbitals along the bond with positive lobes pointing the same way. Vp < 0 is that between two parallel p orbitals perpendicular to the bond. Their ratio enters as r = −Vp/Vs.

X, Y and Z are the wavevector components kx, ky and kz, each multiplied by a/2. On the line X = Y, Z = 0, cc is cos X. The magnitudes |sin Y| and |sin Z| are g1 and g2. The Bloch matrix is the Hamiltonian between Bloch sums of px, py and pz.
-/

open Real

namespace BandsOfPOrbitalsOnA

/-- At Γ, where the wavevector is zero, the diagonal element of the Bloch matrix equals 4Vs + 8Vp. -/
theorem diagonal_element_at_gamma (Vs Vp : ℝ) (hVs : 0 < Vs) :
    2 * (Vs + Vp) * cos 0 * (cos 0 + cos 0) + 4 * Vp * cos 0 * cos 0 = 4 * Vs + 8 * Vp := by
  simp
  ring

/-- At the wavevector (2π/a)(1, 0, 0), the diagonal element for px, the orbital along the wavevector, equals −4Vs. -/
theorem px_diagonal_element_at_zone_boundary (Vs Vp : ℝ) (hVs : 0 < Vs) :
    2 * (Vs + Vp) * cos π * (cos 0 + cos 0) + 4 * Vp * cos 0 * cos 0 = (-4) * Vs := by
  simp
  ring

/-- At the wavevector (2π/a)(1, 0, 0), the diagonal element for py, an orbital perpendicular to the wavevector, equals −4Vp. -/
theorem py_diagonal_element_at_zone_boundary (Vs Vp : ℝ) (hVs : 0 < Vs) :
    2 * (Vs + Vp) * cos 0 * (cos π + cos 0) + 4 * Vp * cos π * cos 0 = (-4) * Vp := by
  norm_num

/-- On the line X = Y, Z = 0, the energy of the band with orbital amplitudes along (1, −1, 0), divided by Vs, has the derivative 2 − 14r with respect to cc at Γ, where cc = 1. -/
theorem deriv_band_energy_at_gamma (r : ℝ) (hr : 0 < r) :
    deriv (fun cc ↦ 2 + 2 * r + (2 - 6 * r) * cc - 4 * r * cc ^ 2) 1 = 2 - 14 * r := by
  have hder : HasDerivAt (fun cc ↦ 2 + 2 * r + (2 - 6 * r) * cc - 4 * r * cc ^ 2) _ 1 :=
    (((hasDerivAt_id' _).const_mul (2 - 6 * r)).const_add (2 + 2 * r)).fun_sub (((hasDerivAt_id' _).fun_pow 2).const_mul (4 * r))
  rw [hder.deriv]
  ring

/-- For Vp = −Vs, the diagonal element of the Bloch matrix for px, divided by Vs, equals −4 cos Y cos Z. -/
theorem diagonal_element_for_opposite_hoppings (X Y Z : ℝ) :
    2 * (1 + (-1)) * cos X * (cos Y + cos Z) + 4 * (-1) * cos Y * cos Z = (-4) * cos Y * cos Z := by
  ring

/-- For Vp = −Vs, the off-diagonal element of the Bloch matrix between px and py, divided by Vs, equals −4 sin X sin Y. -/
theorem off_diagonal_element_for_opposite_hoppings (X Y : ℝ) :
    (-2) * (1 - (-1)) * sin X * sin Y = (-4) * sin X * sin Y := by
  ring

/-- The expression 1 − (g1² + g2²)/2 + g1 + g2, which enters the lower bound on the band energies for Vp = −Vs, equals 2 minus half the squares of 1 − g1 and 1 − g2. -/
theorem energy_bound_estimate_as_two_minus_squares (g1 g2 : ℝ) (hg1 : 0 < g1) (hg2 : 0 < g2) :
    1 - (g1 ^ 2 + g2 ^ 2) / 2 + g1 + g2 = 2 - (1 - g1) ^ 2 / 2 - (1 - g2) ^ 2 / 2 := by
  ring

end BandsOfPOrbitalsOnA
